import Mathlib

/-!
# United-atom energy shifts of a one-electron diatomic and the nd levels of H₂⁺

One nonrelativistic electron moves around fixed nuclei of charges Z1 and Z2, a distance s apart (atomic units, nuclear repulsion omitted). Zt = Z1 + Z2; za and zb are the respective nuclei's axial coordinates from the centre of charge. For small s, the united-atom level with quantum numbers n, l, m shifts, in first-order perturbation theory, by the average of −Q·P₂(cos θ)/r³ + (2π/3)·Q·δ³(r), where Q = Z1·Z2·s²/Zt, r is the electron's distance from that centre and Pₖ are Legendre polynomials. gen is this shift for l>0. Hydrogenic averages are taken as given.

A model of H₂⁺ restricts the Hamiltonian to the five d functions of one shell n≥3. Its shift has the same s² term and the s⁴ term −2·c₄·(s/2)⁴·⟨r⁻⁵⟩, where c₄ = ⟨P₄⟩ equals 2/7 for σg (m=0). M5 is n³·⟨r⁻⁵⟩ for l=2, Zt=2.
-/

open Real

namespace UnitedAtomEnergyShiftsOfA

/-- The second moment Z1·za² + Z2·zb² of the nuclear charges about their centre of charge equals Q = Z1·Z2·s²/Zt. -/
theorem second_moment_of_nuclear_charges (s Z1 Z2 Zt za zb : ℝ) (hs : 0 < s) (hZ1 : 0 < Z1) (hZ2 : 0 < Z2) (eZt : Zt = Z1 + Z2)
    (eza : za = (-Z2) * s / Zt) (ezb : zb = Z1 * s / Zt) :
    Z1 * za ^ 2 + Z2 * zb ^ 2 = Z1 * Z2 * s ^ 2 / Zt := by
  subst ezb eza eZt
  field_simp
  ring

/-- For l > 0, the product of −Q with the hydrogenic expressions for ⟨r⁻³⟩ and ⟨P₂⟩ equals the general shift formula −2·Z1·Z2·Zt²·s²·[l(l+1) − 3m²] / [n³·l(l+1)(2l−1)(2l+1)(2l+3)]. -/
theorem shift_for_positive_l_from_hydrogenic_averages (s Z1 Z2 n l m Zt gen : ℝ) (hs : 0 < s) (hZ1 : 0 < Z1) (hZ2 : 0 < Z2) (hn : 0 < n)
    (hl : 0 < l) (hne : n ^ 3 * l * (l + 1) * (2 * l - 1) * (2 * l + 1) * (2 * l + 3) ≠ 0)
    (hne1 : (2 * l - 1) * (2 * l + 3) ≠ 0) (eZt : Zt = Z1 + Z2)
    (egen : gen = (-2) * Z1 * Z2 * Zt ^ 2 * s ^ 2 * (l * (l + 1) - 3 * m ^ 2) / (n ^ 3 * l * (l + 1) * (2 * l - 1) * (2 * l + 1) * (2 * l + 3))) :
    (-(Z1 * Z2 * s ^ 2 / Zt)) * 2 * Zt ^ 3 / (n ^ 3 * l * (l + 1) * (2 * l + 1)) * (l * (l + 1) - 3 * m ^ 2) / ((2 * l - 1) * (2 * l + 3)) = gen := by
  subst egen eZt
  field_simp

/-- For l = 0, the contact coefficient (2π/3)·Q times the electron density at the origin, Zt³/(π·n³), equals 2·Z1·Z2·Zt²·s²/(3n³). -/
theorem shift_for_zero_l_from_contact_term (s Z1 Z2 n Zt : ℝ) (hs : 0 < s) (hZ1 : 0 < Z1) (hZ2 : 0 < Z2) (hn : 0 < n)
    (eZt : Zt = Z1 + Z2) :
    2 * π / 3 * (Z1 * Z2 * s ^ 2 / Zt) * Zt ^ 3 / (π * n ^ 3) = 2 * Z1 * Z2 * Zt ^ 2 * s ^ 2 / (3 * n ^ 3) := by
  subst eZt
  field_simp

/-- For the 2pσu level of H₂⁺ (Z1 = Z2 = 1, n = 2, l = 1, m = 0), the general shift formula gives −s²/15. -/
theorem shift_formula_for_h2_plus_2p_sigma_u (s : ℝ) (hs : 0 < s)
    (hne : 2 ^ 3 * 1 * (1 + 1) * (2 * 1 - 1) * (2 * 1 + 1) * (2 * 1 + 3) ≠ 0) :
    (-2) * 1 * 1 * (1 + 1) ^ 2 * s ^ 2 * (1 * (1 + 1) - 3 * 0 ^ 2) / (2 ^ 3 * 1 * (1 + 1) * (2 * 1 - 1) * (2 * 1 + 1) * (2 * 1 + 3)) = (-s ^ 2) / 15 := by
  ring

/-- For the d levels of H₂⁺ (Z1 = Z2 = 1, l = 2), the general shift formula gives −4·(2 − m²)·s²/(105n³). -/
theorem shift_formula_for_h2_plus_d_levels (s n m : ℝ) (hs : 0 < s) (hn : 0 < n)
    (hne : n ^ 3 * 2 * (2 + 1) * (2 * 2 - 1) * (2 * 2 + 1) * (2 * 2 + 3) ≠ 0) :
    (-2) * 1 * 1 * (1 + 1) ^ 2 * s ^ 2 * (2 * (2 + 1) - 3 * m ^ 2) / (n ^ 3 * 2 * (2 + 1) * (2 * 2 - 1) * (2 * 2 + 1) * (2 * 2 + 3)) = (-4) * (2 - m ^ 2) * s ^ 2 / (105 * n ^ 3) := by
  ring

/-- With the hydrogenic value of ⟨r⁻⁵⟩ = M5/n³, the factor −2·(s/2)⁴·⟨r⁻⁵⟩ that multiplies c₄ in the model's s⁴ term equals −2·(5n² − 17)·s⁴/(315n⁵). -/
theorem model_quartic_term_without_angular_factor (s n M5 : ℝ) (hs : 0 < s) (hn : 0 < n) (eM5 : M5 = 16 * (5 * n ^ 2 - 17) / (315 * n ^ 2)) :
    (-2) * (s / 2) ^ 4 * M5 / n ^ 3 = (-2) * (5 * n ^ 2 - 17) * s ^ 4 / (315 * n ^ 5) := by
  subst eM5
  ring

/-- For the model's σg level, the ratio of the s⁴ term of the shift to the s² term, written with their common minus sign cancelled, equals s²·(5 − 17/n²)/42. -/
theorem sigma_g_ratio_of_quartic_to_quadratic_term (s n : ℝ) (hs : 0 < s) (hn : 0 < n) :
    2 * (2 / 7) * (5 * n ^ 2 - 17) * s ^ 4 / (315 * n ^ 5) / (8 * s ^ 2 / (105 * n ^ 3)) = s ^ 2 * (5 - 17 / n ^ 2) / 42 := by
  field_simp
  ring

end UnitedAtomEnergyShiftsOfA
